import Mathlib

/-!
# Solute drag and the kinetic liquidus in rapid alloy solidification

A flat front solidifies a dilute binary alloy at imposed velocity v. The host obeys Raoult's law with constant entropy of fusion ΔS, the dopant Henry's law. The dopant mole fractions at the front are s·X in the liquid and k·s·X in the solid; p is the equilibrium value of k. With melting point Tₘ of the pure host, the undercooling is s·th·Tₘ, and a = ΔS/R. In units of RTₘ, muA and muB are the chemical potentials of host and dopant, solid minus liquid, G is the free energy change per mole of solid formed, and D is the free energy released by solute exchange. A fraction b of D is unavailable for attachment. To first order, the kinetic liquidus has slope −(RTₘ/ΔS)·f, with f = 1 − k + (k + b(1 − k))·log(k/p). Solute exchange is linear with diffusive speed v_D, and u = v/v_D.
-/

open Real

namespace SoluteDragAndTheKineticLiquidus

/-- The free energy change on forming one mole of solid equals that of crystallising one mole at the liquid's composition, minus the energy D released by solute exchange. -/
theorem free_energy_eq_crystallisation_sub_exchange (k p s a X th muA muB D G : ℝ) (hk : 0 < k) (hp : 0 < p) (hs : 0 < s) (ha : 0 < a)
    (hX : 0 < X) (hth : 0 < th) (hne : 1 - s * X ≠ 0)
    (emuA : muA = (-a) * s * th + (1 - s * th) * log ((1 - k * s * X) / (1 - s * X)))
    (emuB : muB = (1 - s * th) * log (k / p)) (eD : D = (1 - k) * s * X * (muB - muA))
    (eG : G = (1 - k * s * X) * muA + k * s * X * muB) :
    G = (1 - s * X) * muA + s * X * muB - D := by
  subst eG eD emuB emuA
  ring

/-- When the partition coefficient has its equilibrium value p, the liquidus factor f equals 1 − p, whatever the drag fraction b. -/
theorem liquidus_factor_at_equilibrium_partition (p b : ℝ) (hp : 0 < p) (hb : 0 < b) :
    1 - p + (p + b * (1 - p)) * log (p / p) = 1 - p := by
  norm_num

/-- When solid and liquid have the same composition (k = 1), the liquidus factor f equals log(1/p), whatever the drag fraction b. -/
theorem liquidus_factor_at_complete_trapping (p b : ℝ) (hp : 0 < p) (hb : 0 < b) :
    1 - 1 + (1 + b * (1 - 1)) * log (1 / p) = log (1 / p) := by
  ring

/-- The derivative of the liquidus factor f with respect to the partition coefficient k is (1 − b)·log(k/p) + b(1 − k)/k. -/
theorem deriv_liquidus_factor (k p b : ℝ) (hk : 0 < k) (hp : 0 < p) (hb : 0 < b) :
    deriv (fun k ↦ 1 - k + (k + b * (1 - k)) * log (k / p)) k = (1 - b) * log (k / p) + b * (1 - k) / k := by
  have hder : HasDerivAt (fun k ↦ 1 - k + (k + b * (1 - k)) * log (k / p)) _ k :=
    ((hasDerivAt_id' _).const_sub 1).fun_add (((hasDerivAt_id' _).fun_add (((hasDerivAt_id' _).const_sub 1).const_mul b)).fun_mul (((hasDerivAt_id' _).div_const p).log (by positivity)))
  rw [hder.deriv]
  field_simp
  ring

/-- The partition coefficient k = (p + u)/(1 + u) satisfies the solute balance at the front, u(1 − k) = k − p. -/
theorem partition_coefficient_satisfies_solute_balance (p u : ℝ) (hp : 0 < p) (hu : 0 < u) :
    u * (1 - (p + u) / (1 + u)) = (p + u) / (1 + u) - p := by
  field_simp
  ring

/-- The derivative of f/k, to which the solute part of the undercooling is proportional at fixed solid composition, with respect to k is −((1 − b)(1 − k) + b·log(k/p))/k². -/
theorem deriv_liquidus_factor_div_partition (k p b : ℝ) (hk : 0 < k) (hp : 0 < p) (hb : 0 < b) :
    deriv (fun k ↦ (1 - k + (k + b * (1 - k)) * log (k / p)) / k) k = (-((1 - b) * (1 - k) + b * log (k / p))) / k ^ 2 := by
  have hder : HasDerivAt (fun k ↦ (1 - k + (k + b * (1 - k)) * log (k / p)) / k) _ k :=
    (((hasDerivAt_id' _).const_sub 1).fun_add (((hasDerivAt_id' _).fun_add (((hasDerivAt_id' _).const_sub 1).const_mul b)).fun_mul (((hasDerivAt_id' _).div_const p).log (by positivity)))).fun_div (hasDerivAt_id' _) (by positivity)
  rw [hder.deriv]
  field_simp
  ring

end SoluteDragAndTheKineticLiquidus
